import Mathlib

/-!
# Free Ohmic Brownian particle: steps toward the crossover from logarithmic to linear spreading

A free particle of mass Mp moves on a line in an Ohmic oscillator bath with thermal energy kt = kT; g is its velocity relaxation rate and hb = ħ. Its equilibrium mean-square displacement after time t is s = (2ħ/π)∫₀^∞ χ″(w) coth(ħw/2kT)(1 − cos wt) dw, where w is the angular frequency and χ″ = g/[Mp·w(w² + g²)] is the imaginary part of the susceptibility. Put ℓ² = 2ħ/(π·Mp·g) and ν = 2πkT/ħ. Expanding coth in partial fractions turns s/ℓ² into a series over the Matsubara frequencies b = mν, with index m (real in the theorems), a = g/ν and x = νt. For gt ≫ 1, s approaches ℓ² ln sinh(πkTt/ħ) plus a constant. In the last theorem alone, x means πkTt/ħ = νt/2. The theorems verify algebra and calculus steps of this derivation.
-/

open Real

namespace FreeOhmicBrownianParticleStepsToward

/-- The weight (2ħ/π)χ″(w) in the displacement integral equals the squared length ℓ² = 2ħ/(π·Mp·g) times g²/[(w² + g²)w]. -/
theorem susceptibility_weight_factors_out_length_scale (w g Mp hb : ℝ) (hw : 0 < w) (hg : 0 < g) (hMp : 0 < Mp) (hhb : 0 < hb) :
    2 * hb / π * g / (Mp * w * (w ^ 2 + g ^ 2)) = 2 * hb / (π * Mp * g) * g ^ 2 / ((w ^ 2 + g ^ 2) * w) := by
  field_simp

/-- For positive w, b and g with b² ≠ g², the factor g²/[(w² + g²)(w² + b²)] of a Matsubara term equals g²/(g² − b²) times the difference of the Lorentzians 1/(w² + b²) and 1/(w² + g²). -/
theorem matsubara_term_partial_fractions (w b g : ℝ) (hw : 0 < w) (hb : 0 < b) (hg : 0 < g) (hne : g ^ 2 - b ^ 2 ≠ 0) :
    g ^ 2 / ((w ^ 2 + g ^ 2) * (w ^ 2 + b ^ 2)) = g ^ 2 / (g ^ 2 - b ^ 2) * (1 / (w ^ 2 + b ^ 2) - 1 / (w ^ 2 + g ^ 2)) := by
  field_simp
  ring

/-- The zero-frequency term of the Matsubara series, πkTt/ħ − (1 − e^(−gt))πkT/(ħg), multiplied by ℓ², equals the classical mean-square displacement [2kT/(Mp·g)][t − (1 − e^(−gt))/g], which does not contain ħ. -/
theorem zero_frequency_term_eq_classical_displacement (t g Mp hb kt : ℝ) (ht : 0 < t) (hg : 0 < g) (hMp : 0 < Mp) (hhb : 0 < hb) (hkt : 0 < kt) :
    2 * hb / (π * Mp * g) * (π * kt * t / hb - (1 - exp ((-g) * t)) * π * kt / (hb * g)) = 2 * kt / (Mp * g) * (t - (1 - exp ((-g) * t)) / g) := by
  field_simp

/-- For positive m, a and x with m² ≠ a², the term of index m in the Matsubara series is the sum of the time-independent part a/[m(m + a)], the part −e^(−mx)/m and the remainder term (a·e^(−ax) − m·e^(−mx))/(a² − m²). -/
theorem matsubara_term_splits_into_three_parts (m a x : ℝ) (hm : 0 < m) (ha : 0 < a) (hx : 0 < x) (hne : a ^ 2 - m ^ 2 ≠ 0) :
    a ^ 2 / (a ^ 2 - m ^ 2) * ((1 - exp ((-m) * x)) / m - (1 - exp ((-a) * x)) / a) = a / (m * (m + a)) - exp ((-m) * x) / m + (a * exp ((-a) * x) - m * exp ((-m) * x)) / (a ^ 2 - m ^ 2) := by
  field_simp
  ring

/-- For x > 0, here x = πkTt/ħ, the slope of the crossover function ln sinh x against ln x, written as x times its derivative with respect to x, equals x/tanh x. -/
theorem log_sinh_logarithmic_slope (x : ℝ) (hx : 0 < x) :
    x * deriv (fun x ↦ log (sinh x)) x = x / tanh x := by
  have hder : HasDerivAt (fun x ↦ log (sinh x)) _ x :=
    (hasDerivAt_id' _).sinh.log (by positivity)
  rw [hder.deriv]
  rw [Real.tanh_eq_sinh_div_cosh]
  field_simp

end FreeOhmicBrownianParticleStepsToward
